import Mathlib

/-!
# Focusing energy of a gold atomic row: sensitivities and contact geometry

Equal atoms in a straight row of fcc gold collide elastically and pairwise, with Born–Mayer repulsion V(r) = A·exp(−r/a). They are modelled as hard spheres of diameter R, where V(R) is half the striker's kinetic energy. Along a close-packed row of spacing D, small angles shrink below the focusing energy E_f = 2A·exp(−D/(2a)), taken here as given.

Ds is the nearest-neighbour spacing D, rs the range a, Rs the diameter R and As the strength A. Where the potential is held fixed at a distance r0, As instead means V(r0), so A = As·exp(r0/a). The variable x is whichever of A, a or D is varied; x·d(ln E_f)/dx is the logarithmic sensitivity.

In the geometric identities the striker moves along the row's axis and makes contact at distance R from the target's site. A side atom is a nearest neighbour of both their sites.
-/

open Real

namespace FocusingEnergyOfAGoldAtomic

/-- At fixed range and spacing, the logarithmic sensitivity of the focusing energy to the strength x = A is ∂ln E_f/∂ln A = 1. -/
theorem focusing_energy_log_sensitivity_to_strength (x Ds rs : ℝ) (hx : 0 < x) (hDs : 0 < Ds) (hrs : 0 < rs) :
    x * deriv (fun x ↦ log (2 * x * exp ((-Ds) / (2 * rs)))) x = 1 := by
  have hder : HasDerivAt (fun x ↦ log (2 * x * exp ((-Ds) / (2 * rs)))) _ x :=
    (((hasDerivAt_id' _).const_mul 2).mul_const (exp ((-Ds) / (2 * rs)))).log (by positivity)
  rw [hder.deriv]
  field_simp

/-- At fixed strength A and spacing D, the logarithmic sensitivity of the focusing energy to the range x = a is ∂ln E_f/∂ln a = D/(2a). -/
theorem focusing_energy_log_sensitivity_to_range_at_fixed_strength (x Ds As : ℝ) (hx : 0 < x) (hDs : 0 < Ds) (hAs : 0 < As) :
    x * deriv (fun x ↦ log (2 * As * exp ((-Ds) / (2 * x)))) x = Ds / (2 * x) := by
  have hder : HasDerivAt (fun x ↦ log (2 * As * exp ((-Ds) / (2 * x)))) _ x :=
    (((hasDerivAt_const _ (-Ds)).fun_div ((hasDerivAt_id' _).const_mul 2) (by positivity)).exp.const_mul (2 * As)).log (by positivity)
  rw [hder.deriv]
  field_simp
  ring

/-- At fixed strength and range, the logarithmic sensitivity of the focusing energy to the row spacing x = D is ∂ln E_f/∂ln D = −D/(2a). -/
theorem focusing_energy_log_sensitivity_to_spacing (x As rs : ℝ) (hx : 0 < x) (hAs : 0 < As) (hrs : 0 < rs) :
    x * deriv (fun x ↦ log (2 * As * exp ((-x) / (2 * rs)))) x = (-x) / (2 * rs) := by
  have hder : HasDerivAt (fun x ↦ log (2 * As * exp ((-x) / (2 * rs)))) _ x :=
    (((hasDerivAt_id' _).fun_neg.div_const (2 * rs)).exp.const_mul (2 * As)).log (by positivity)
  rw [hder.deriv]
  field_simp

/-- With the spacing D and the potential's value As = V(r0) at a distance r0 > 0 held fixed, the logarithmic sensitivity of the focusing energy to the range x = a is ∂ln E_f/∂ln a = (D/2 − r0)/a. -/
theorem focusing_energy_log_sensitivity_to_range_at_fixed_potential_value (x Ds As r0 : ℝ) (hx : 0 < x) (hDs : 0 < Ds) (hAs : 0 < As) (hr0 : 0 < r0) :
    x * deriv (fun x ↦ log (2 * As * exp (r0 / x) * exp ((-Ds) / (2 * x)))) x = (Ds / 2 - r0) / x := by
  have hder : HasDerivAt (fun x ↦ log (2 * As * exp (r0 / x) * exp ((-Ds) / (2 * x)))) _ x :=
    ((((hasDerivAt_const _ r0).fun_div (hasDerivAt_id' _) (by positivity)).exp.const_mul (2 * As)).fun_mul ((hasDerivAt_const _ (-Ds)).fun_div ((hasDerivAt_id' _).const_mul 2) (by positivity)).exp).log (by positivity)
  rw [hder.deriv]
  field_simp
  ring

/-- In a ⟨110⟩ row of spacing D, the squared distance from the striker at contact to a side atom, written as a sum of squared components along the cube axes, equals R² − R·D + D². -/
theorem squared_distance_to_side_atom_at_contact_110_row (Ds Rs : ℝ) (hDs : 0 < Ds) (hRs : 0 < Rs) :
    ((Ds - Rs) / √2 - Ds / √2) ^ 2 + ((Ds - Rs) / √2) ^ 2 + Ds ^ 2 / 2 = Rs ^ 2 - Rs * Ds + Ds ^ 2 := by
  field_simp
  rw [Real.sq_sqrt (by positivity)]
  ring

/-- In a ⟨100⟩ row of spacing √2·D, the striker at contact has travelled √2·D − R, and a side atom lies D/√2 along the axis and D/√2 off it. Their squared distance equals R² − √2·R·D + D². -/
theorem squared_distance_to_side_atom_at_contact_100_row (Ds Rs : ℝ) (hDs : 0 < Ds) (hRs : 0 < Rs) :
    (√2 * Ds - Rs - Ds / √2) ^ 2 + Ds ^ 2 / 2 = Rs ^ 2 - Rs * √2 * Ds + Ds ^ 2 := by
  grind

end FocusingEnergyOfAGoldAtomic
